import Mathlib

/-!
# Formation energy and ionised density of a substitutional impurity

An impurity X replaces A in the compound AB, at low concentration and in equilibrium with the host. The compound XₘBₙ, with m atoms of X and n atoms of B per formula unit, limits the solubility. The chemical potential of B relative to its elemental reference is b. The formation enthalpies per formula unit are −ha for AB and −hx for XₘBₙ. At fixed charge state and Fermi level, e0 is the formation energy of the impurity with A and X at their elemental references. Coexistence with XₘBₙ sets the chemical potential of X, relative to its element, to (−hx − n·b)/m.

For an acceptor X with Boltzmann carriers, s is the hole density times the ionised acceptor density, and q is the hole density times the electron density. Charge neutrality then makes the ionised acceptor density s/√(s + q).
-/

open Real

namespace FormationEnergyAndIonisedDensityOf

/-- With the chemical potential of X set by coexistence with XₘBₙ, the formation energy of the impurity equals e0 − ha + hx/m + (n/m − 1)·b. -/
theorem formation_energy_at_compound_limit (b m n e0 ha hx : ℝ) (hm : 0 < m) (hn : 0 < n) (he0 : 0 < e0) (hha : 0 < ha)
    (hhx : 0 < hx) :
    e0 - ha - b - ((-hx) - n * b) / m = e0 - ha + hx / m + (n / m - 1) * b := by
  ring

/-- Along coexistence with XₘBₙ, the derivative of the impurity's formation energy with respect to the chemical potential b of B is n/m − 1. -/
theorem deriv_formation_energy_at_compound_limit (b m n e0 ha hx : ℝ) (hm : 0 < m) (hn : 0 < n) (he0 : 0 < e0) (hha : 0 < ha)
    (hhx : 0 < hx) :
    deriv (fun b ↦ e0 - ha - b - ((-hx) - n * b) / m) b = n / m - 1 := by
  have hder : HasDerivAt (fun b ↦ e0 - ha - b - ((-hx) - n * b) / m) _ b :=
    ((hasDerivAt_id' _).const_sub (e0 - ha)).fun_sub ((((hasDerivAt_id' _).const_mul n).const_sub (-hx)).div_const m)
  rw [hder.deriv]
  ring

/-- The derivative of the ionised acceptor density s/√(s + q) with respect to s, at fixed q, is (s/2 + q)/(√(s + q))³. -/
theorem deriv_ionised_acceptor_density (s q : ℝ) (hs : 0 < s) (hq : 0 < q) :
    deriv (fun s ↦ s / √(s + q)) s = (s / 2 + q) / (√(s + q)) ^ 3 := by
  have hder : HasDerivAt (fun s ↦ s / √(s + q)) _ s :=
    (hasDerivAt_id' _).fun_div (((hasDerivAt_id' _).add_const q).sqrt (by positivity)) (by positivity)
  rw [hder.deriv]
  field_simp
  rw [Real.sq_sqrt (by positivity)]
  ring

end FormationEnergyAndIonisedDensityOf
